import Mathlib

/-!
# Current density and step shape of a growth spiral in electrodeposition

A screw dislocation on a plated face emits one spiral step of monolayer height. y is the overpotential magnitude, e1 the isotropic step free energy per length, q1 the charge per area per monolayer, and k1·y the straight-step speed. A step with curvature radius r* = e1/(q1·y) stands still. An Archimedean spiral with core curvature 1/r* has spacing 2π·2r*.

Alternatively, the spiral rotates rigidly at angular frequency ω, each element advancing at k1·y·(1 − 1/tau), where tau is its curvature radius over r*. Here x is distance from the dislocation over r*, w = ωr*/(k1·y), S1 = x·sin(χ) and Gs = x·cos(χ), with χ the angle between step and radius. Sp is dS1/dx and Gp is dGs/dx; the shape equations are premises. For bounding w, V1 = tau − S1, f1 is a positive decreasing weight function of tau, and g1 = −df1/dtau.
-/

open Real

namespace CurrentDensityAndStepShapeOf

/-- The current density of the Archimedean spiral, monolayer charge q1 times step speed k1·y divided by the spacing 2π·2r*, equals q1²·k1·y²/(4π·e1). -/
theorem archimedean_spiral_current_quadratic_in_overpotential (y e1 q1 k1 : ℝ) (hy : 0 < y) (he1 : 0 < e1) (hq1 : 0 < q1) (hk1 : 0 < k1) :
    q1 * k1 * y / (2 * π * 2 * e1 / (q1 * y)) = q1 ^ 2 * k1 * y ^ 2 / (4 * π * e1) := by
  field_simp
  ring

/-- Given the shape equations Gs = (1 − 1/tau)/w, Sp = x/tau and Gp = (x − S1·Sp)/Gs, with x, w, tau, S1 positive and nonzero denominators, the ratio Sp/(w·tau²·Gp), which stands for dS1/dtau, equals (tau − 1)/(w²·tau³·(tau − S1)). -/
theorem shape_rate_ratio_in_terms_of_curvature_radius (x w tau S1 Gs Sp Gp : ℝ) (hx : 0 < x) (hw : 0 < w) (htau : 0 < tau) (hS1 : 0 < S1)
    (hne : Gs ≠ 0) (hne1 : w * tau ^ 2 * Gp ≠ 0) (hne2 : w ^ 2 * tau ^ 3 * (tau - S1) ≠ 0)
    (eGs : Gs = (1 - 1 / tau) / w) (eSp : Sp = x / tau) (eGp : Gp = (x - S1 * Sp) / Gs) :
    Sp / (w * tau ^ 2 * Gp) = (tau - 1) / (w ^ 2 * tau ^ 3 * (tau - S1)) := by
  subst eGp eSp eGs
  field_simp

/-- For positive f1, g1 and V1, the integrand f1·V1 − g1·V1²/2 of the weighted shape equation equals f1²/(2·g1) minus the square term (g1/2)·(V1 − f1/g1)². -/
theorem weighted_shape_integrand_completed_square (f1 g1 V1 : ℝ) (hf1 : 0 < f1) (hg1 : 0 < g1) (hV1 : 0 < V1) :
    f1 * V1 - g1 * V1 ^ 2 / 2 = f1 ^ 2 / (2 * g1) - g1 / 2 * (V1 - f1 / g1) ^ 2 := by
  field_simp
  ring

end CurrentDensityAndStepShapeOf
